import Mathlib

/-!
# Electron drift in a thin film with diffusely scattering adatoms

A film of thickness t holds degenerate free electrons (charge −e, mass ms, Fermi energy en; hb is ħ) obeying the linearised Boltzmann equation in an in-plane field E, with relaxation time τ and mean free path ℓ. The lower face z=0 reflects specularly. Adatoms on the upper face re-emit a fraction qs of arriving electrons with zero drift; the rest reflect specularly.

Here ks=t/ℓ, xs=z/t, mu=|v_z|/v_F (v_F is the Fermi speed), and ub=−eEτ/ms is the clean film's drift velocity, taken positive. Upward and downward moving electrons have drift velocities uup and udown. For drift u, the Boltzmann equation reads ±(mu/ks)·du/dxs + u = ub, with + for upward motion. The round-trip damping factor exp(−2·ks/mu) is wsym (ws as a free parameter). Asym=qs/(1−(1−qs)·wsym) is the fractional drift deficit on leaving the upper face, and gsym=(1−wsym)/(1−(1−qs)·wsym).
-/

open Real

namespace ElectronDriftInAThinFilm

/-- The derivative of the free-electron density n = (√(2·ms·en))³/(3π²·hb³) with respect to the Fermi energy equals 3n/(ms·v_F²), where v_F² = 2·en/ms. -/
theorem density_of_states_at_fermi_level (en ms hb : ℝ) (hen : 0 < en) (hms : 0 < ms) (hhb : 0 < hb) :
    deriv (fun en ↦ (√(2 * ms * en)) ^ 3 / (3 * π ^ 2 * hb ^ 3)) en = 3 * ((√(2 * ms * en)) ^ 3 / (3 * π ^ 2 * hb ^ 3)) / (ms * (2 * en / ms)) := by
  have hder : HasDerivAt (fun en ↦ (√(2 * ms * en)) ^ 3 / (3 * π ^ 2 * hb ^ 3)) _ en :=
    ((((hasDerivAt_id' _).const_mul (2 * ms)).sqrt (by positivity)).fun_pow 3).div_const (3 * π ^ 2 * hb ^ 3)
  rw [hder.deriv]
  grind

/-- The drift profile of downward moving electrons, udown = ub·(1 − Asym·exp(−ks·(1 − xs)/mu)), satisfies −(mu/ks)·d(udown)/dxs + udown = ub. -/
theorem downward_drift_solves_boltzmann_equation (ks ub mu qs xs wsym Asym udown : ℝ) (hks : 0 < ks) (hub : 0 < ub) (hmu : 0 < mu)
    (hqs : 0 < qs) (hxs : 0 < xs) (hne : 1 - (1 - qs) * wsym ≠ 0)
    (hne1 : 1 - (1 - qs) * exp ((-2) * ks / mu) ≠ 0) (ewsym : wsym = exp ((-2) * ks / mu))
    (eAsym : Asym = qs / (1 - (1 - qs) * wsym))
    (eudown : udown = ub * (1 - Asym * exp ((-ks) * (1 - xs) / mu))) :
    (-(mu / ks)) * deriv (fun xs ↦ ub * (1 - qs / (1 - (1 - qs) * exp ((-2) * ks / mu)) * exp ((-ks) * (1 - xs) / mu))) xs + udown = ub := by
  subst eudown eAsym ewsym
  have hder : HasDerivAt (fun xs ↦ ub * (1 - qs / (1 - (1 - qs) * exp ((-2) * ks / mu)) * exp ((-ks) * (1 - xs) / mu))) _ xs :=
    ((((((hasDerivAt_id' _).const_sub 1).const_mul (-ks)).div_const mu).exp.const_mul (qs / (1 - (1 - qs) * exp ((-2) * ks / mu)))).const_sub 1).const_mul ub
  rw [hder.deriv]
  field_simp
  ring

/-- The drift profile of upward moving electrons, uup = ub·(1 − Asym·exp(−ks·(1 + xs)/mu)), satisfies (mu/ks)·d(uup)/dxs + uup = ub. -/
theorem upward_drift_solves_boltzmann_equation (ks ub mu qs xs wsym Asym uup : ℝ) (hks : 0 < ks) (hub : 0 < ub) (hmu : 0 < mu)
    (hqs : 0 < qs) (hxs : 0 < xs) (hne : 1 - (1 - qs) * wsym ≠ 0)
    (hne1 : 1 - (1 - qs) * exp ((-2) * ks / mu) ≠ 0) (ewsym : wsym = exp ((-2) * ks / mu))
    (eAsym : Asym = qs / (1 - (1 - qs) * wsym))
    (euup : uup = ub * (1 - Asym * exp ((-ks) * (1 + xs) / mu))) :
    mu / ks * deriv (fun xs ↦ ub * (1 - qs / (1 - (1 - qs) * exp ((-2) * ks / mu)) * exp ((-ks) * (1 + xs) / mu))) xs + uup = ub := by
  subst euup eAsym ewsym
  have hder : HasDerivAt (fun xs ↦ ub * (1 - qs / (1 - (1 - qs) * exp ((-2) * ks / mu)) * exp ((-ks) * (1 + xs) / mu))) _ xs :=
    ((((((hasDerivAt_id' _).const_add 1).const_mul (-ks)).div_const mu).exp.const_mul (qs / (1 - (1 - qs) * exp ((-2) * ks / mu)))).const_sub 1).const_mul ub
  rw [hder.deriv]
  field_simp
  ring

/-- At the lower face, xs = 0, the upward and downward drift profiles are equal, which is the condition for specular reflection. -/
theorem drift_profiles_agree_at_specular_face (ks ub mu qs : ℝ) (hks : 0 < ks) (hub : 0 < ub) (hmu : 0 < mu) (hqs : 0 < qs)
    (hne : 1 - (1 - qs) * exp ((-2) * ks / mu) ≠ 0) :
    ub * (1 - qs / (1 - (1 - qs) * exp ((-2) * ks / mu)) * exp ((-ks) * (1 + 0) / mu)) = ub * (1 - qs / (1 - (1 - qs) * exp ((-2) * ks / mu)) * exp ((-ks) * (1 - 0) / mu)) := by
  ring

/-- At the upper face, xs = 1, the drift profile of upward moving electrons takes the value ub·gsym. -/
theorem drift_on_arrival_at_adatom_face (ks ub mu qs wsym gsym : ℝ) (hks : 0 < ks) (hub : 0 < ub) (hmu : 0 < mu) (hqs : 0 < qs)
    (hne : 1 - (1 - qs) * wsym ≠ 0) (hne1 : 1 - (1 - qs) * exp ((-2) * ks / mu) ≠ 0)
    (ewsym : wsym = exp ((-2) * ks / mu)) (egsym : gsym = (1 - wsym) / (1 - (1 - qs) * wsym)) :
    ub * (1 - qs / (1 - (1 - qs) * exp ((-2) * ks / mu)) * exp ((-ks) * (1 + 1) / mu)) = ub * gsym := by
  subst egsym ewsym
  grind

/-- Let g = (1 − ws)/(1 − (1 − qs)·ws), the factor gsym with damping ws. At fixed ws, the derivative of qs·g with respect to the diffuse fraction qs equals g². -/
theorem deriv_diffuse_fraction_times_arrival_factor (qs ws : ℝ) (hqs : 0 < qs) (hws : 0 < ws) (hne : 1 - (1 - qs) * ws ≠ 0) :
    deriv (fun qs ↦ qs * (1 - ws) / (1 - (1 - qs) * ws)) qs = ((1 - ws) / (1 - (1 - qs) * ws)) ^ 2 := by
  have hder : HasDerivAt (fun qs ↦ qs * (1 - ws) / (1 - (1 - qs) * ws)) _ qs :=
    ((hasDerivAt_id' _).mul_const (1 - ws)).fun_div ((((hasDerivAt_id' _).const_sub 1).mul_const ws).const_sub 1) hne
  rw [hder.deriv]
  field_simp
  ring

end ElectronDriftInAThinFilm
